import Mathlib

/-!
# Film-stress reversal pressure with an energy spread from gas collisions

Sputtered atoms, all starting with the same energy, cross a uniform gas to a film along paths of equal length. The gas atoms are at rest before each collision. Collisions are independent and elastic, with an energy-independent cross-section and isotropic scattering in the centre-of-mass frame. The film stress is a constant tensile part minus a peening part proportional to the mean of the square root of the arrival energy. Without gas, the peening part is the larger one; at the reversal pressure the two cancel.

Here a is the mass of a sputtered atom, b that of a gas atom, y the cosine of the centre-of-mass scattering angle, and w = |a − b|/(a + b). Then 1 − w² = 4ab/(a + b)² is the energy-transfer parameter, and 2(1 − w³)/(3(1 − w²)) is the mean of the square root of the energy fraction kept in one collision.
-/

open Real

namespace FilmStressReversalPressureWithAn

/-- For a scattering angle with positive cosine y, the energy fraction a sputtered atom keeps in one collision equals one minus the energy-transfer parameter times (1 − y)/2. -/
theorem kept_energy_fraction_eq_one_sub_loss (a b y : ℝ) (ha : 0 < a) (hb : 0 < b) (hy : 0 < y) :
    (a ^ 2 + b ^ 2 + 2 * a * b * y) / (a + b) ^ 2 = 1 - 4 * a * b / (a + b) ^ 2 * (1 - y) / 2 := by
  field_simp
  ring

/-- For unequal masses, one minus the mean of the square root of the kept energy fraction equals (1 − w)(1 + 2w)/(3(1 + w)). -/
theorem one_sub_mean_sqrt_kept_fraction_eq (w : ℝ) (hw : 0 < w) (hne : 3 * (1 - w ^ 2) ≠ 0) :
    1 - 2 * (1 - w ^ 3) / (3 * (1 - w ^ 2)) = (1 - w) * (1 + 2 * w) / (3 * (1 + w)) := by
  grind

/-- For unequal masses, the ratio of the reversal pressure with the collisional energy spread to the one calculated as if every atom arrived with the mean energy, written on the left in terms of w, simplifies to 3(1 + w)²/(4(1 + 2w)). -/
theorem reversal_pressure_ratio_eq (w : ℝ) (hw : 0 < w) (hne : 4 * (1 - 2 * (1 - w ^ 3) / (3 * (1 - w ^ 2))) ≠ 0)
    (hne1 : 3 * (1 - w ^ 2) ≠ 0) :
    (1 - w ^ 2) / (4 * (1 - 2 * (1 - w ^ 3) / (3 * (1 - w ^ 2)))) = 3 * (1 + w) ^ 2 / (4 * (1 + 2 * w)) := by
  grind

end FilmStressReversalPressureWithAn
